import Mathlib

/-!
# Creep closure of a circular channel: equivalent stress and exponential decay

A long, empty channel of circular cross-section runs through a large metal body under constant pressure. The metal is isotropic and creeps by a power law in the von Mises equivalent stress, without change of volume and without flow along the channel axis. The channel shrinks, and its radius decays exponentially in time.

The principal stresses at a point in the metal are sr (radial), st (circumferential) and sz (axial), with tension positive. In the theorem on the decay, t is the time, k is the constant closure rate, that is, minus the time derivative of the radius divided by the radius, and exp((-k) * t) is the radius divided by its value at time zero. Both k and t are taken as positive there.
-/

open Real

namespace CreepClosureOfACircularChannel

/-- The squared von Mises equivalent stress, written as half the sum of the squared differences of the principal stresses, equals three quarters of the squared difference between radial and circumferential stress plus the squared deviation of the axial stress from the mean of these two. -/
theorem von_mises_stress_sq_eq_radial_hoop_part_add_axial_part (sr st sz : ℝ) :
    ((sr - st) ^ 2 + (st - sz) ^ 2 + (sz - sr) ^ 2) / 2 = 3 / 4 * (sr - st) ^ 2 + (sz - (sr + st) / 2) ^ 2 := by
  ring

/-- If the relative radius of the channel is exp(−kt), then minus its time derivative divided by the relative radius itself equals k at every time t > 0. -/
theorem closure_rate_of_exponential_radius_decay (k t : ℝ) (hk : 0 < k) (ht : 0 < t) :
    (-deriv (fun t ↦ exp ((-k) * t)) t) / exp ((-k) * t) = k := by
  have hder : HasDerivAt (fun t ↦ exp ((-k) * t)) _ t :=
    ((hasDerivAt_id' _).const_mul (-k)).exp
  rw [hder.deriv]
  field_simp

end CreepClosureOfACircularChannel
